import Mathlib

/-!
# Mixing and interdiffusion in a regular silicon-germanium solution

Si and Ge randomly occupy one diamond lattice, with composition-independent nearest-neighbour bond energies eGG (Ge–Ge), eSS (Si–Si) and eGS (Ge–Si). The atomic fraction of Ge is x. Temperature and pressure are uniform, the number of atoms per volume is constant, and there is no strain energy. The mixing energy per atom is w·x·(1 − x), with constant w = 4·eGS − 2·eGG − 2·eSS. N1 and N2 are the numbers of Ge and Si atoms, th is kT, and b is 1/(kT).

For interdiffusion, vacancies are at local equilibrium and each species is driven only by its own chemical potential gradient. The tracer diffusivities are PG·exp(−EG·b) for Ge and PS·exp(−ES·b) for Si, with constant prefactors PG, PS and activation energies EG, ES. Their weighted values are tG, which is (1 − x) times that of Ge, and tS, which is x times that of Si. Db is the interdiffusivity.
-/

open Real

namespace MixingAndInterdiffusionInARegular

/-- The bond energy per atom of the random alloy, minus that of the same atoms in separate pure crystals, is (4·eGS − 2·eGG − 2·eSS)·x·(1 − x). -/
theorem mixing_energy_from_bond_energies (x eGG eGS eSS : ℝ) (hx : 0 < x) (heGG : 0 < eGG) (heGS : 0 < eGS) (heSS : 0 < eSS) :
    2 * (x ^ 2 * eGG + 2 * x * (1 - x) * eGS + (1 - x) ^ 2 * eSS) - 2 * x * eGG - 2 * (1 - x) * eSS = (4 * eGS - 2 * eGG - 2 * eSS) * x * (1 - x) := by
  ring

/-- The derivative of the total free energy of mixing with respect to the number of Ge atoms, at a fixed number of Si atoms, is kT times the logarithm of the Ge fraction plus w times the squared Si fraction. -/
theorem ge_chemical_potential_of_mixing (w th N1 N2 : ℝ) (hw : 0 < w) (hth : 0 < th) (hN1 : 0 < N1) (hN2 : 0 < N2) :
    deriv (fun N1 ↦ w * N1 * N2 / (N1 + N2) + th * (N1 * log (N1 / (N1 + N2)) + N2 * log (N2 / (N1 + N2)))) N1 = th * log (N1 / (N1 + N2)) + w * (N2 / (N1 + N2)) ^ 2 := by
  have hder : HasDerivAt (fun N1 ↦ w * N1 * N2 / (N1 + N2) + th * (N1 * log (N1 / (N1 + N2)) + N2 * log (N2 / (N1 + N2)))) _ N1 :=
    ((((hasDerivAt_id' _).const_mul w).mul_const N2).fun_div ((hasDerivAt_id' _).add_const N2) (by positivity)).fun_add ((((hasDerivAt_id' _).fun_mul (((hasDerivAt_id' _).fun_div ((hasDerivAt_id' _).add_const N2) (by positivity)).log (by positivity))).fun_add ((((hasDerivAt_const _ N2).fun_div ((hasDerivAt_id' _).add_const N2) (by positivity)).log (by positivity)).const_mul N2)).const_mul th)
  rw [hder.deriv]
  field_simp
  ring

/-- The derivative of the total free energy of mixing with respect to the number of Si atoms, at a fixed number of Ge atoms, is kT times the logarithm of the Si fraction plus w times the squared Ge fraction. -/
theorem si_chemical_potential_of_mixing (w th N1 N2 : ℝ) (hw : 0 < w) (hth : 0 < th) (hN1 : 0 < N1) (hN2 : 0 < N2) :
    deriv (fun N2 ↦ w * N1 * N2 / (N1 + N2) + th * (N1 * log (N1 / (N1 + N2)) + N2 * log (N2 / (N1 + N2)))) N2 = th * log (N2 / (N1 + N2)) + w * (N1 / (N1 + N2)) ^ 2 := by
  have hder : HasDerivAt (fun N2 ↦ w * N1 * N2 / (N1 + N2) + th * (N1 * log (N1 / (N1 + N2)) + N2 * log (N2 / (N1 + N2)))) _ N2 :=
    (((hasDerivAt_id' _).const_mul (w * N1)).fun_div ((hasDerivAt_id' _).const_add N1) (by positivity)).fun_add ((((((hasDerivAt_const _ N1).fun_div ((hasDerivAt_id' _).const_add N1) (by positivity)).log (by positivity)).const_mul N1).fun_add ((hasDerivAt_id' _).fun_mul (((hasDerivAt_id' _).fun_div ((hasDerivAt_id' _).const_add N1) (by positivity)).log (by positivity)))).const_mul th)
  rw [hder.deriv]
  field_simp
  ring

/-- The negative derivative of the interdiffusivity with respect to 1/(kT) at fixed composition, divided by the interdiffusivity, is the mean of EG and ES with weights tG and tS, plus 2·w·x·(1 − x) divided by the thermodynamic factor 1 − 2·w·x·(1 − x)·b. -/
theorem apparent_activation_energy_of_interdiffusion (x w b EG ES PG PS tG tS Db : ℝ) (hx : 0 < x) (hw : 0 < w) (hb : 0 < b) (hEG : 0 < EG)
    (hES : 0 < ES) (hPG : 0 < PG) (hPS : 0 < PS) (hne : Db ≠ 0) (hne1 : tG + tS ≠ 0)
    (hne2 : 1 - 2 * w * x * (1 - x) * b ≠ 0) (etG : tG = (1 - x) * PG * exp ((-EG) * b))
    (etS : tS = x * PS * exp ((-ES) * b))
    (eDb : Db = (tG + tS) * (1 - 2 * w * x * (1 - x) * b)) :
    (-deriv (fun b ↦ ((1 - x) * PG * exp ((-EG) * b) + x * PS * exp ((-ES) * b)) * (1 - 2 * w * x * (1 - x) * b)) b) / Db = (tG * EG + tS * ES) / (tG + tS) + 2 * w * x * (1 - x) / (1 - 2 * w * x * (1 - x) * b) := by
  subst eDb etS etG
  have hder : HasDerivAt (fun b ↦ ((1 - x) * PG * exp ((-EG) * b) + x * PS * exp ((-ES) * b)) * (1 - 2 * w * x * (1 - x) * b)) _ b :=
    ((((hasDerivAt_id' _).const_mul (-EG)).exp.const_mul ((1 - x) * PG)).fun_add (((hasDerivAt_id' _).const_mul (-ES)).exp.const_mul (x * PS))).fun_mul (((hasDerivAt_id' _).const_mul (2 * w * x * (1 - x))).const_sub 1)
  rw [hder.deriv]
  grind

end MixingAndInterdiffusionInARegular
